import Mathlib

/-!
# Contact resistivity from resistances across gaps: potential decay and error splitting

Identical metal contacts lie on a conducting layer of uniform sheet resistance R_sh. The metal is an equipotential, the current is uniform across the contact width, and no current leaves the far end of a contact. A contact has length l along the current, and L = √(ρ_c/R_sh) is the transfer length, with ρ_c the specific contact resistivity. At distance x from the leading edge, the potential of the layer relative to the metal, divided by its value at x = 0, is cosh((l − x)/L)/cosh(l/L).

For long contacts, the resistance between neighbours is a straight line in the gap, and ρ_c is proportional to the intercept squared divided by the slope. A line fitted to noisy readings gives an extracted ρ_c. Here u and v are the relative errors (fitted value minus true value, divided by true value) of the intercept and the slope.
-/

open Real

namespace ContactResistivityFromResistancesAcrossGaps

/-- At the leading edge of the contact, the normalized layer potential falls with distance x at the rate tanh(l/L)/L. -/
theorem neg_deriv_normalized_potential_at_leading_edge (l L : ℝ) (hl : 0 < l) (hL : 0 < L) :
    -deriv (fun x ↦ cosh ((l - x) / L) / cosh (l / L)) 0 = tanh (l / L) / L := by
  have hder : HasDerivAt (fun x ↦ cosh ((l - x) / L) / cosh (l / L)) _ 0 :=
    (((hasDerivAt_id' _).const_sub l).div_const L).cosh.div_const (cosh (l / L))
  rw [hder.deriv]
  simp only [Real.sinh_eq, Real.cosh_eq, Real.tanh_eq_sinh_div_cosh]
  field_simp
  ring

/-- For positive relative errors u of the intercept and v of the slope, the relative error of the extracted contact resistivity, (1 + u)²/(1 + v) − 1, equals the linear part 2u − v plus the remainder (u − v)²/(1 + v). -/
theorem relative_resistivity_error_eq_linear_part_add_remainder (u v : ℝ) (hu : 0 < u) (hv : 0 < v) :
    (1 + u) ^ 2 / (1 + v) - 1 = 2 * u - v + (u - v) ^ 2 / (1 + v) := by
  field_simp
  ring

end ContactResistivityFromResistancesAcrossGaps
